import Mathlib

/-!
# Tunnelling exponent of a polar GaN/InGaN/GaN junction near zero depletion

A p-GaN/InGaN/n-GaN junction has an interlayer of thickness t and gap E_i whose polarisation sheet charges ±s aid the junction field. The premises are the depletion approximation, uniform permittivity ε, one carrier mass m, zero bias, and a tunnelling path spanning the whole interlayer gap. With q the depletion charge per area on each side and y = q/s, the thickness is t = ta(1 − ba·y²)/(1 + y). The WKB transmission is T = exp(−S), with S = Sa/(1 + y) + Ka·y².

Here ta = εV_bi/s is the zero-depletion thickness, Sa = πε√(2mE_i³)/(4ħes) is the exponent at that thickness, Ka = s²√(m/ε)[N_A^(−3/2) + N_D^(−3/2)]/(eħ), and ba = s²(1/N_A + 1/N_D)/(2eεV_bi). V_bi is the built-in voltage, e the elementary charge, and N_A and N_D are the ionised acceptor and donor densities.
-/

open Real

namespace TunnellingExponentOfAPolarGan

/-- At zero depletion, y = 0, the ratio (dS/dy)/(dt/dy), which is the slope of the tunnelling exponent with respect to interlayer thickness, equals Sa/ta. The parameters are taken positive and dt/dy nonzero there. -/
theorem exponent_slope_in_thickness_at_zero_depletion (Sa Ka ta ba : ℝ) (hSa : 0 < Sa) (hKa : 0 < Ka) (hta : 0 < ta) (hba : 0 < ba)
    (hne : deriv (fun y ↦ ta * (1 - ba * y ^ 2) / (1 + y)) 0 ≠ 0) :
    deriv (fun y ↦ Sa / (1 + y) + Ka * y ^ 2) 0 / deriv (fun y ↦ ta * (1 - ba * y ^ 2) / (1 + y)) 0 = Sa / ta := by
  have hder1 : HasDerivAt (fun y ↦ Sa / (1 + y) + Ka * y ^ 2) _ 0 :=
    ((hasDerivAt_const _ Sa).fun_div ((hasDerivAt_id' _).const_add 1) (by positivity)).fun_add (((hasDerivAt_id' _).fun_pow 2).const_mul Ka)
  have hder2 : HasDerivAt (fun y ↦ ta * (1 - ba * y ^ 2) / (1 + y)) _ 0 :=
    (((((hasDerivAt_id' _).fun_pow 2).const_mul ba).const_sub 1).const_mul ta).fun_div ((hasDerivAt_id' _).const_add 1) (by positivity)
  rw [hder1.deriv, hder2.deriv]
  ring

/-- For positive y, Sa and Ka, the tunnelling exponent S = Sa/(1 + y) + Ka·y² has the derivative dS/dy = [2Ka·y(1 + y)² − Sa]/(1 + y)². -/
theorem exponent_derivative_in_depletion_charge (y Sa Ka : ℝ) (hy : 0 < y) (hSa : 0 < Sa) (hKa : 0 < Ka) :
    deriv (fun y ↦ Sa / (1 + y) + Ka * y ^ 2) y = (2 * Ka * y * (1 + y) ^ 2 - Sa) / (1 + y) ^ 2 := by
  have hder : HasDerivAt (fun y ↦ Sa / (1 + y) + Ka * y ^ 2) _ y :=
    ((hasDerivAt_const _ Sa).fun_div ((hasDerivAt_id' _).const_add 1) (by positivity)).fun_add (((hasDerivAt_id' _).fun_pow 2).const_mul Ka)
  rw [hder.deriv]
  field_simp
  ring

/-- For positive y and Sa, with Ka replaced by Sa/[2y(1 + y)²] as the condition dS/dy = 0 requires, the zero-depletion exponent Sa exceeds the exponent at y by Sa·y(1 + 2y)/[2(1 + y)²]. -/
theorem exponent_drop_from_zero_depletion_to_stationary_point (y Sa : ℝ) (hy : 0 < y) (hSa : 0 < Sa) :
    Sa - (Sa / (1 + y) + Sa / (2 * y * (1 + y) ^ 2) * y ^ 2) = Sa * y * (1 + 2 * y) / (2 * (1 + y) ^ 2) := by
  field_simp
  ring

end TunnellingExponentOfAPolarGan
